import Mathlib

/-!
# Elastic energy of closing a wavy gap between two wafers

Two linear elastic, isotropic wafers in plane strain face each other across a gap varying about its mean as A cos kx, with amplitude A and wavenumber k. Slopes are small, the outer faces are traction-free, and the facing surfaces carry no shear.

For a wafer of thickness h, q = kh, and z is k times the distance from the outer face, so the facing surface is z = q. The Airy stress function is proportional to g(z) cos kx, with g(z) = (sinh q + q cosh q)(z cosh z − sinh z) − q sinh q · z sinh z. The shear stress is proportional to dg/dz.

S1 and S2 are the wafers' stiffnesses: normal traction amplitude divided by outward surface displacement amplitude. Closure with equal tractions gives displacement amplitudes w1 = A·S2/(S1 + S2) and w2 = A·S1/(S1 + S2). The elastic energy per area is (S1·w1² + S2·w2²)/4.
-/

open Real

namespace ElasticEnergyOfClosingAWavy

/-- For q > 0, the derivative dg/dz of the Airy profile vanishes at z = q, written here as 1 + g′(q) = 1. This is the condition of zero shear on the facing surface. -/
theorem airy_profile_derivative_vanishes_at_facing_surface (q : ℝ) (hq : 0 < q) :
    1 + deriv (fun z ↦ (sinh q + q * cosh q) * (z * cosh z - sinh z) - q * sinh q * z * sinh z) q = 1 := by
  have hder : HasDerivAt (fun z ↦ (sinh q + q * cosh q) * (z * cosh z - sinh z) - q * sinh q * z * sinh z) _ q :=
    ((((hasDerivAt_id' _).fun_mul (hasDerivAt_id' _).cosh).fun_sub (hasDerivAt_id' _).sinh).const_mul (sinh q + q * cosh q)).fun_sub (((hasDerivAt_id' _).const_mul (q * sinh q)).fun_mul (hasDerivAt_id' _).sinh)
  rw [hder.deriv]
  ring

/-- For positive A, S1 and S2, the energy per area (S1·w1² + S2·w2²)/4 at the closure amplitudes w1 = A·S2/(S1 + S2) and w2 = A·S1/(S1 + S2) equals A²/4 times the series stiffness S1·S2/(S1 + S2). -/
theorem closure_energy_eq_series_stiffness_form (A S1 S2 : ℝ) (hA : 0 < A) (hS1 : 0 < S1) (hS2 : 0 < S2) :
    (S1 * (A * S2 / (S1 + S2)) ^ 2 + S2 * (A * S1 / (S1 + S2)) ^ 2) / 4 = A ^ 2 / 4 * S1 * S2 / (S1 + S2) := by
  field_simp
  ring

end ElasticEnergyOfClosingAWavy
